import Mathlib

/-!
# Fluorine demand and clean time in the removal of silicon nitride with NF₃

NF₃ converts a deposit SiNₓHᵧ into SiF₄, HF and N₂. With ms, mu, mh the molar masses of Si, N, H, the fluorine demand per deposit mass is (4+y)/(ms+x·mu+y·mh).

For uniform Si₃N₄ of constant area A, assume fully dissociated NF₃ fed at molar flow Q, no recombination, steady well-mixed ideal gas at pressure p and temperature T, and first-order fluorine consumption with rate coefficient κ. The clean time divided by its stoichiometric minimum is then (b+√(b²−2·Ds))/2. Here b = 1+Ds·(1+a), Ds = 7QRT/(2pκA), R is the gas constant, and a is the argon flow divided by 7Q/2; gz is this time ratio without argon.

For heating, take κ ∝ exp(−Eₐ/(k_B·T)), with activation energy Eₐ and Boltzmann constant k_B. Then Ds ∝ x·exp(y/x), where x instead means T and y means Eₐ/k_B.
-/

open Real

namespace FluorineDemandAndCleanTimeIn

/-- At fixed positive hydrogen content y, the derivative of the logarithm of the fluorine demand per mass with respect to the nitrogen content x is −mu/(ms + x·mu + y·mh). -/
theorem log_fluorine_demand_deriv_nitrogen_content (x y ms mu mh : ℝ) (hx : 0 < x) (hy : 0 < y) (hms : 0 < ms) (hmu : 0 < mu) (hmh : 0 < mh) :
    deriv (fun x ↦ log ((4 + y) / (ms + x * mu + y * mh))) x = (-mu) / (ms + x * mu + y * mh) := by
  have hder : HasDerivAt (fun x ↦ log ((4 + y) / (ms + x * mu + y * mh))) _ x :=
    ((hasDerivAt_const _ (4 + y)).fun_div ((((hasDerivAt_id' _).mul_const mu).const_add ms).add_const (y * mh)) (by positivity)).log (by positivity)
  rw [hder.deriv]
  field_simp
  ring

/-- At a = 0, the expression for the clean time divided by its stoichiometric minimum reduces to gz = (1 + Ds + √(1 + Ds²))/2. -/
theorem clean_time_ratio_without_argon (Ds gz : ℝ) (hDs : 0 < Ds) (egz : gz = (1 + Ds + √(1 + Ds ^ 2)) / 2) :
    (1 + Ds * (1 + 0) + √((1 + Ds * (1 + 0)) ^ 2 - 2 * Ds)) / 2 = gz := by
  subst egz
  ring

/-- With x the temperature and y = Eₐ/k_B, the temperature-dependent factor x·exp(y/x) of Ds satisfies x · d ln(x·exp(y/x))/dx = 1 − y/x. -/
theorem log_temperature_sensitivity_of_flow_to_reaction_ratio (x y : ℝ) (hx : 0 < x) (hy : 0 < y) :
    x * deriv (fun x ↦ log (x * exp (y / x))) x = 1 - y / x := by
  have hder : HasDerivAt (fun x ↦ log (x * exp (y / x))) _ x :=
    ((hasDerivAt_id' _).fun_mul ((hasDerivAt_const _ y).fun_div (hasDerivAt_id' _) (by positivity)).exp).log (by positivity)
  rw [hder.deriv]
  field_simp
  ring

end FluorineDemandAndCleanTimeIn
